import Mathlib

/-!
# Direct springs between heavy atoms in a diatomic chain: two derivatives

In a harmonic diatomic chain, heavy atoms of mass M alternate with light atoms of mass m. Springs of stiffness κ join nearest neighbours, and springs of stiffness G join each heavy atom to the next heavy atoms. The mass ratio is r = M/m and the stiffness ratio is g = G/κ.

Two formulas for this chain, valid for r > 1 + 2g, are taken as given. The lowest optical frequency divided by the highest acoustic frequency is √(r / (1 + 2g)). The stiffness ratio follows from measured frequencies as g = ((1 + r)y² − 1)/2, where y is the acoustic frequency at the zone boundary divided by the optical frequency at the zone centre.
-/

open Real

namespace DirectSpringsBetweenHeavyAtomsIn

/-- The derivative of the ratio of lowest optical to highest acoustic frequency, √(r / (1 + 2g)), with respect to the stiffness ratio g is −√r at g = 0. -/
theorem deriv_optical_acoustic_ratio_at_zero_stiffness (r : ℝ) (hr : 0 < r) :
    deriv (fun g ↦ √(r / (1 + 2 * g))) 0 = -√r := by
  have hder : HasDerivAt (fun g ↦ √(r / (1 + 2 * g))) _ 0 :=
    ((hasDerivAt_const _ r).fun_div (((hasDerivAt_id' _).const_mul 2).const_add 1) (by positivity)).sqrt (by positivity)
  rw [hder.deriv]
  grind

/-- At fixed mass ratio r, the derivative of the extracted stiffness ratio ((1 + r)y² − 1)/2 with respect to the measured frequency ratio y is (1 + r)y. -/
theorem deriv_extracted_stiffness_wrt_frequency_ratio (r y : ℝ) (hr : 0 < r) (hy : 0 < y) :
    deriv (fun y ↦ ((1 + r) * y ^ 2 - 1) / 2) y = (1 + r) * y := by
  have hder : HasDerivAt (fun y ↦ ((1 + r) * y ^ 2 - 1) / 2) _ y :=
    ((((hasDerivAt_id' _).fun_pow 2).const_mul (1 + r)).sub_const 1).div_const 2
  rw [hder.deriv]
  ring

end DirectSpringsBetweenHeavyAtomsIn
